import Mathlib

/-!
# Lag of a compliant wafer grinder during constant feed and spark-out

A grinder thins a silicon wafer bonded to a carrier. The normal force equals Bs times the removal rate, with Bs constant. Machine, adhesive and silicon form a linear elastic loop of constant stiffness ks, without inertia, wheel wear or thermal expansion. The force therefore also equals ks times the lag, which is the infeed travel minus the removed thickness.

The infeed advances at constant speed f, so its travel is f·t at time t after first contact. During the feed, the removed thickness, referred to the unloaded wafer, is hs = f·t − (f·Bs/ks)(1 − exp(−ks·t/Bs)).

The feed stops after the duration tf, and the wheel keeps grinding (spark-out). At time tp after the stop, the lag is ds13 = (f·Bs/ks)(1 − exp(−ks·tf/Bs))·exp(−ks·tp/Bs), and the removed thickness is f·tf − ds13. Derivatives are taken with respect to t during the feed and tp during spark-out.
-/

open Real

namespace LagOfACompliantWaferGrinder

/-- During constant feed, the removed thickness hs satisfies Bs·dhs/dt = ks·(f·t − hs): the cutting force equals the elastic force of the loop. -/
theorem feed_removal_satisfies_force_balance (t f Bs ks hs : ℝ) (ht : 0 < t) (hf : 0 < f) (hBs : 0 < Bs) (hks : 0 < ks)
    (ehs : hs = f * t - f * Bs / ks * (1 - exp ((-ks) * t / Bs))) :
    Bs * deriv (fun t ↦ f * t - f * Bs / ks * (1 - exp ((-ks) * t / Bs))) t = ks * (f * t - hs) := by
  subst ehs
  have hder : HasDerivAt (fun t ↦ f * t - f * Bs / ks * (1 - exp ((-ks) * t / Bs))) _ t :=
    ((hasDerivAt_id' _).const_mul f).fun_sub (((((hasDerivAt_id' _).const_mul (-ks)).div_const Bs).exp.const_sub 1).const_mul (f * Bs / ks))
  rw [hder.deriv]
  field_simp
  ring

/-- The expression for the removed thickness during the feed is zero at t = 0. The equation is written with 1 added to both sides. -/
theorem feed_removal_vanishes_at_first_contact (f Bs ks : ℝ) (hf : 0 < f) (hBs : 0 < Bs) (hks : 0 < ks) :
    f * 0 - f * Bs / ks * (1 - exp ((-ks) * 0 / Bs)) + 1 = 1 := by
  norm_num

/-- During constant feed, the cutting force, Bs times the removal rate, equals Bs·f·(1 − exp(−ks·t/Bs)). -/
theorem cutting_force_during_constant_feed (t f Bs ks : ℝ) (ht : 0 < t) (hf : 0 < f) (hBs : 0 < Bs) (hks : 0 < ks) :
    Bs * deriv (fun t ↦ f * t - f * Bs / ks * (1 - exp ((-ks) * t / Bs))) t = Bs * f * (1 - exp ((-ks) * t / Bs)) := by
  have hder : HasDerivAt (fun t ↦ f * t - f * Bs / ks * (1 - exp ((-ks) * t / Bs))) _ t :=
    ((hasDerivAt_id' _).const_mul f).fun_sub (((((hasDerivAt_id' _).const_mul (-ks)).div_const Bs).exp.const_sub 1).const_mul (f * Bs / ks))
  rw [hder.deriv]
  field_simp

/-- During spark-out, Bs times the derivative of the removed thickness f·tf − ds13 with respect to tp equals the elastic force ks·ds13. -/
theorem spark_out_removal_satisfies_force_balance (tf tp f Bs ks ds13 : ℝ) (htf : 0 < tf) (htp : 0 < tp) (hf : 0 < f) (hBs : 0 < Bs)
    (hks : 0 < ks)
    (eds13 : ds13 = f * Bs / ks * (1 - exp ((-ks) * tf / Bs)) * exp ((-ks) * tp / Bs)) :
    Bs * deriv (fun tp ↦ f * tf - f * Bs / ks * (1 - exp ((-ks) * tf / Bs)) * exp ((-ks) * tp / Bs)) tp = ks * ds13 := by
  subst eds13
  have hder : HasDerivAt (fun tp ↦ f * tf - f * Bs / ks * (1 - exp ((-ks) * tf / Bs)) * exp ((-ks) * tp / Bs)) _ tp :=
    ((((hasDerivAt_id' _).const_mul (-ks)).div_const Bs).exp.const_mul (f * Bs / ks * (1 - exp ((-ks) * tf / Bs)))).const_sub (f * tf)
  rw [hder.deriv]
  field_simp

/-- During constant feed, the infeed power ks·(f·t − hs)·f equals the rate of change of the stored elastic energy ks·(f·t − hs)²/2 plus the power Bs·(dhs/dt)² of the normal force on the receding surface. -/
theorem power_balance_during_constant_feed (t f Bs ks hs : ℝ) (ht : 0 < t) (hf : 0 < f) (hBs : 0 < Bs) (hks : 0 < ks)
    (ehs : hs = f * t - f * Bs / ks * (1 - exp ((-ks) * t / Bs))) :
    ks * (f * t - hs) * f = deriv (fun t ↦ ks * (f * t - (f * t - f * Bs / ks * (1 - exp ((-ks) * t / Bs)))) ^ 2 / 2) t + Bs * (deriv (fun t ↦ f * t - f * Bs / ks * (1 - exp ((-ks) * t / Bs))) t) ^ 2 := by
  subst ehs
  have hder1 : HasDerivAt (fun t ↦ ks * (f * t - (f * t - f * Bs / ks * (1 - exp ((-ks) * t / Bs)))) ^ 2 / 2) _ t :=
    (((((hasDerivAt_id' _).const_mul f).fun_sub (((hasDerivAt_id' _).const_mul f).fun_sub (((((hasDerivAt_id' _).const_mul (-ks)).div_const Bs).exp.const_sub 1).const_mul (f * Bs / ks)))).fun_pow 2).const_mul ks).div_const 2
  have hder2 : HasDerivAt (fun t ↦ f * t - f * Bs / ks * (1 - exp ((-ks) * t / Bs))) _ t :=
    ((hasDerivAt_id' _).const_mul f).fun_sub (((((hasDerivAt_id' _).const_mul (-ks)).div_const Bs).exp.const_sub 1).const_mul (f * Bs / ks))
  rw [hder1.deriv, hder2.deriv]
  grind

end LagOfACompliantWaferGrinder
